import Mathlib

/-!
# Distance scaling of tip-enhanced Raman scattering in a point-dipole model

A tip acts as a z-polarized point dipole at height H (tip radius plus gap) above identical Raman sites with scalar polarizability in the plane z = 0. Fields are quasi-static, illumination is uniform, and the tip both drives each site and radiates the Stokes light. A tip dipole p produces the field p·g/(4πε₀) at the site (x, y), with |g|² = (4H² + x² + y²)/(x² + y² + H²)⁴.

To first order in the Raman polarizability, a site's Stokes amplitude is proportional to |g|² and its signal to |g|⁴, with omitted prefactors independent of H. For incoherent sites the signals add; for in-phase sites the amplitudes add.

The variable u is a site's distance from the tip axis divided by H, and w = (4 + u²)²/(1 + u²)⁸ is its weight. T3 sums |g|⁴ over three collinear sites with spacing B, centred under the tip.
-/

open Real

namespace DistanceScalingOfTipEnhancedRaman

/-- For a site at (H·u, 0) with u > 0, the signal factor |g|⁴ equals w/H¹². -/
theorem site_signal_eq_weight_div_height_pow_twelve (H u w : ℝ) (hH : 0 < H) (hu : 0 < u) (hne : ((H * u) ^ 2 + 0 ^ 2 + H ^ 2) ^ 4 ≠ 0)
    (ew : w = (4 + u ^ 2) ^ 2 / (1 + u ^ 2) ^ 8) :
    ((4 * H ^ 2 + (H * u) ^ 2 + 0 ^ 2) / ((H * u) ^ 2 + 0 ^ 2 + H ^ 2) ^ 4) ^ 2 = w / H ^ 12 := by
  subst ew
  field_simp
  ring

/-- For the site directly under the tip apex, the signal factor |g|⁴ equals 16/H¹². -/
theorem apex_site_signal_eq_sixteen_div_height_pow_twelve (H : ℝ) (hH : 0 < H) (hne : (0 ^ 2 + 0 ^ 2 + H ^ 2) ^ 4 ≠ 0) :
    ((4 * H ^ 2 + 0 ^ 2 + 0 ^ 2) / (0 ^ 2 + 0 ^ 2 + H ^ 2) ^ 4) ^ 2 = 16 / H ^ 12 := by
  field_simp
  ring

/-- For three sites at x = 0 and x = ±B on the line y = 0, the sum T3 of the signal factors |g|⁴ equals 2(8 + w)/H¹², with the weight w taken at u = B/H. -/
theorem three_site_incoherent_signal_closed_form (H B T3 : ℝ) (hH : 0 < H) (hB : 0 < B) (hne : (0 ^ 2 + 0 ^ 2 + H ^ 2) ^ 4 ≠ 0)
    (hne1 : (B ^ 2 + 0 ^ 2 + H ^ 2) ^ 4 ≠ 0) (hne2 : ((-B) ^ 2 + 0 ^ 2 + H ^ 2) ^ 4 ≠ 0)
    (eT3 : T3 = ((4 * H ^ 2 + 0 ^ 2 + 0 ^ 2) / (0 ^ 2 + 0 ^ 2 + H ^ 2) ^ 4) ^ 2 + ((4 * H ^ 2 + B ^ 2 + 0 ^ 2) / (B ^ 2 + 0 ^ 2 + H ^ 2) ^ 4) ^ 2 + ((4 * H ^ 2 + (-B) ^ 2 + 0 ^ 2) / ((-B) ^ 2 + 0 ^ 2 + H ^ 2) ^ 4) ^ 2) :
    T3 = 2 * (8 + (4 + (B / H) ^ 2) ^ 2 / (1 + (B / H) ^ 2) ^ 8) / H ^ 12 := by
  subst eT3
  field_simp
  ring

/-- For u > 0, the weight w splits into s⁻⁶ + 6s⁻⁷ + 9s⁻⁸, where s = 1 + u². -/
theorem signal_weight_eq_sum_of_three_inverse_powers (u w : ℝ) (hu : 0 < u) (ew : w = (4 + u ^ 2) ^ 2 / (1 + u ^ 2) ^ 8) :
    w = 1 / (1 + u ^ 2) ^ 6 + 6 * (1 / (1 + u ^ 2) ^ 7) + 9 * (1 / (1 + u ^ 2) ^ 8) := by
  subst ew
  field_simp
  ring

/-- For a site at (H·u, 0) with u > 0, the amplitude factor |g|² equals (s⁻³ + 3s⁻⁴)/H⁶, where s = 1 + u². -/
theorem site_amplitude_eq_two_inverse_powers_div_height_pow_six (H u : ℝ) (hH : 0 < H) (hu : 0 < u) (hne : ((H * u) ^ 2 + 0 ^ 2 + H ^ 2) ^ 4 ≠ 0) :
    (4 * H ^ 2 + (H * u) ^ 2 + 0 ^ 2) / ((H * u) ^ 2 + 0 ^ 2 + H ^ 2) ^ 4 = (1 / (1 + u ^ 2) ^ 3 + 3 * (1 / (1 + u ^ 2) ^ 4)) / H ^ 6 := by
  field_simp
  ring

end DistanceScalingOfTipEnhancedRaman
